import Mathlib

/-!
# Potts model: the four-site ring, its dual, and the prefactor in Baxter's latent heat

In the q-state Potts model, neighbouring spins of equal colour have energy −J. With v = exp(J/kT) − 1, a bond has weight 1 + v for equal spins and 1 otherwise. A ring of four sites consists of two two-bond paths between opposite corners. The weight of one path, summed over its middle spin, is pathsame for equal end spins and pathdiff for different ones. The ring's planar dual is two sites joined by four bonds.

For the square lattice with q > 4, Baxter's latent heat per site L is taken as given: L/J = 2(1 + z) tanh(Θ/2) ∏ tanh²(nΘ), with the product over n ≥ 1, z = 1/√q and 2 cosh Θ = √q. Here x = exp(−Θ), so tanh(Θ/2) = (1 − x)/(1 + x), and zx is z written as x/(1 + x²).
-/

open Real

namespace PottsModelTheFourSiteRing

/-- Summing the squared path weights over the q equal and q(q − 1) unequal colourings of two opposite corners gives the ring's partition function (q + v)⁴ + (q − 1)v⁴. -/
theorem four_site_ring_partition_function (q v pathdiff pathsame : ℝ) (hq : 0 < q) (hv : 0 < v)
    (epathdiff : pathdiff = 2 * (1 + v) + (q - 2))
    (epathsame : pathsame = (1 + v) ^ 2 + (q - 1)) :
    q * pathsame ^ 2 + q * (q - 1) * pathdiff ^ 2 = (q + v) ^ 4 + (q - 1) * v ^ 4 := by
  subst epathsame epathdiff
  ring

/-- The partition function of the four-site ring equals q³(v/q)⁴ times q(q − 1) + q(1 + q/v)⁴, the partition function of two sites joined by four bonds with v replaced by q/v. -/
theorem four_site_ring_duality (q v : ℝ) (hq : 0 < q) (hv : 0 < v) :
    (q + v) ^ 4 + (q - 1) * v ^ 4 = q ^ 3 * (v / q) ^ 4 * (q * (q - 1) + q * (1 + q / v) ^ 4) := by
  field_simp
  ring

/-- With z = x/(1 + x²), the factor (1 + z)(1 − x)/(1 + x), which is half the prefactor of the infinite product in Baxter's formula for L/J, equals (1 − x³)/((1 + x)(1 + x²)). -/
theorem baxter_prefactor_rational_in_x (x zx : ℝ) (hx : 0 < x) (ezx : zx = x / (1 + x ^ 2)) :
    (1 + zx) * (1 - x) / (1 + x) = (1 - x ^ 3) / ((1 + x) * (1 + x ^ 2)) := by
  subst ezx
  field_simp
  ring

end PottsModelTheFourSiteRing
